import Mathlib

/-!
# Green's Function Difference and Six-Beam Continuity Identity

Electrons scatter from white-noise disorder of strength U. At one wave vector, the averaged retarded and advanced Green's functions are 1/(w − a − S1) and 1/(−a − S2). Here a is the electron energy measured from the Fermi energy, w is ħω, and S1 and S2 are the retarded and advanced self-energies, all taken as real numbers.

In the six-beam model, electrons move with speed v along ±x, ±y and ±z, with scattering time τ and a wave vector of length q along (1,1,1). Here z = −iωτ is real and positive (imaginary frequency ω), and p = Dq²τ with D = v²τ/3. One rung of the impurity ladder, U times the integrated product of the two Green's functions, is (1 + z)/((1 + z)² + p). Weighting that product by the velocity component along q, then multiplying the integral by iqUτ, gives the current term p/((1 + z)² + p).
-/

open Real

namespace GreenSFunctionDifferenceAndSix

/-- The product of the retarded and advanced Green's functions, multiplied by ħω minus the difference of their self-energies (retarded minus advanced), equals the advanced function minus the retarded one. -/
theorem green_function_product_eq_difference (a w S1 S2 : ℝ) (hne : (w - a - S1) * ((-a) - S2) ≠ 0) (hne1 : (-a) - S2 ≠ 0)
    (hne2 : w - a - S1 ≠ 0) :
    (w - S1 + S2) / ((w - a - S1) * ((-a) - S2)) = 1 / ((-a) - S2) - 1 / (w - a - S1) := by
  field_simp
  ring

/-- In the six-beam model, z times the ladder rung plus the current term equals one minus the rung. -/
theorem six_beam_rung_continuity (z p : ℝ) (hz : 0 < z) (hp : 0 < p) :
    z * (1 + z) / ((1 + z) ^ 2 + p) + p / ((1 + z) ^ 2 + p) = 1 - (1 + z) / ((1 + z) ^ 2 + p) := by
  field_simp
  ring

end GreenSFunctionDifferenceAndSix
